import Mathlib

/-!
# Reweighted variational Monte Carlo for hydrogen: energies and weights at two nearby exponents

Hydrogen is treated in atomic units with a fixed nucleus, H = −∇²/2 − 1/r, where r > 0 is the electron–nucleus distance. Points are sampled from the normalised square of the trial function exp(−ar), a > 0, and reweighted to exp(−br), with b = a + d and step d > 0.

The following expressions are taken as given. The local energy HΨ/Ψ is EL = −a²/2 + (a − 1)/r and the variational energy is En = a²/2 − a; ELp and Ep are the same with b replacing a. The normalised weight up = (b/a)³·exp(−2dr) is the ratio of the two probability densities. Derivatives are with respect to d at fixed a and r. G2 = 1 + 6(a − 1) + 11(a − 1)² stands for the mean square, in the sampled density, of g, the derivative of up·(ELp − Ep) at d = 0.
-/

open Real

namespace ReweightedVariationalMonteCarloForHydrogen

/-- For the trial function exp(−ar), the local energy minus the variational energy equals (a − 1)(1/r − a). -/
theorem local_energy_deviation_factorises (r a EL En : ℝ) (hr : 0 < r) (ha : 0 < a) (eEL : EL = (-a ^ 2) / 2 + (a - 1) / r)
    (eEn : En = a ^ 2 / 2 - a) :
    EL - En = (a - 1) * (1 / r - a) := by
  subst eEn eEL
  ring

/-- The difference of the variational energies at exponents a + d and a, divided by the step d, equals a − 1 + d/2. -/
theorem variational_energy_finite_difference_slope (a d En b Ep : ℝ) (ha : 0 < a) (hd : 0 < d) (eEn : En = a ^ 2 / 2 - a) (eb : b = a + d)
    (eEp : Ep = b ^ 2 / 2 - b) :
    (Ep - En) / d = a - 1 + d / 2 := by
  subst eEp eb eEn
  field_simp
  ring

/-- The derivative of the normalised weight up with respect to the step d is 2·up·(−r + 3/(2b)). -/
theorem derivative_of_normalised_weight (r a d b up : ℝ) (hr : 0 < r) (ha : 0 < a) (hd : 0 < d) (eb : b = a + d)
    (eup : up = (b / a) ^ 3 * exp ((-2) * d * r)) :
    deriv (fun d ↦ ((a + d) / a) ^ 3 * exp ((-2) * d * r)) d = 2 * up * ((-r) + 3 / (2 * b)) := by
  subst eup eb
  have hder : HasDerivAt (fun d ↦ ((a + d) / a) ^ 3 * exp ((-2) * d * r)) _ d :=
    ((((hasDerivAt_id' _).const_add a).div_const a).fun_pow 3).fun_mul (((hasDerivAt_id' _).const_mul (-2)).mul_const r).exp
  rw [hder.deriv]
  grind

/-- The derivative of the weighted local-energy deviation up·(ELp − Ep) with respect to the step d is up·[2(−r + 3/(2b))(ELp − Ep) + (1/r − b) − (b − 1)]. -/
theorem derivative_of_weighted_local_energy_deviation (r a d b ELp Ep up : ℝ) (hr : 0 < r) (ha : 0 < a) (hd : 0 < d) (eb : b = a + d)
    (eELp : ELp = (-b ^ 2) / 2 + (b - 1) / r) (eEp : Ep = b ^ 2 / 2 - b)
    (eup : up = (b / a) ^ 3 * exp ((-2) * d * r)) :
    deriv (fun d ↦ ((a + d) / a) ^ 3 * exp ((-2) * d * r) * ((-(a + d) ^ 2) / 2 + (a + d - 1) / r - ((a + d) ^ 2 / 2 - (a + d)))) d = up * (2 * ((-r) + 3 / (2 * b)) * (ELp - Ep) + (1 / r - b) - (b - 1)) := by
  subst eup eEp eELp eb
  have hder : HasDerivAt (fun d ↦ ((a + d) / a) ^ 3 * exp ((-2) * d * r) * ((-(a + d) ^ 2) / 2 + (a + d - 1) / r - ((a + d) ^ 2 / 2 - (a + d)))) _ d :=
    (((((hasDerivAt_id' _).const_add a).div_const a).fun_pow 3).fun_mul (((hasDerivAt_id' _).const_mul (-2)).mul_const r).exp).fun_mul ((((((hasDerivAt_id' _).const_add a).fun_pow 2).fun_neg.div_const 2).fun_add ((((hasDerivAt_id' _).const_add a).sub_const 1).div_const r)).fun_sub (((((hasDerivAt_id' _).const_add a).fun_pow 2).div_const 2).fun_sub ((hasDerivAt_id' _).const_add a)))
  rw [hder.deriv]
  grind

/-- The expression (4a − 3)² + 3(a − 1)² − 2(4a − 3)(a − 1), taken as given for the mean square of g, equals G2 = 1 + 6(a − 1) + 11(a − 1)². -/
theorem mean_square_terms_collect_in_powers_of_a_minus_one (a G2 : ℝ) (ha : 0 < a) (eG2 : G2 = 1 + 6 * (a - 1) + 11 * (a - 1) ^ 2) :
    (4 * a - 3) ^ 2 + 3 * (a - 1) ^ 2 - 2 * (4 * a - 3) * (a - 1) = G2 := by
  subst eG2
  ring

end ReweightedVariationalMonteCarloForHydrogen
